import Mathlib

/-!
# Boltzmann ratio thermometry: sensitivity and counting error

An ion has two excited levels, 1 (lower) and 2 (upper), with gap ΔE, degeneracies g₁, g₂ and Einstein coefficients A₁, A₂. In equilibrium at temperature T, their emission intensities have the ratio R = I₂/I₁ = Cs·exp(−th/T). Here th = ΔE/k_B is the gap temperature and Cs = g₂A₂/(g₁A₁), both independent of T.

The photon counts in the two bands are independent Poisson variables with large means m1 and m2, equal to their variances. Their mean total is M = m1 + m2. Inverting the Boltzmann ratio at R = m2/m1 gives the apparent temperature Tinv = th/ln(Cs·m1/m2). Errors are propagated to first order. With x = th/T, the temperature uncertainty in equilibrium is δT = (2·th/√M)·cosh((x − ln Cs)/2)/x². In the theorems, log is the natural logarithm.
-/

open Real

namespace BoltzmannRatioThermometrySensitivityAndCounting

/-- The relative sensitivity of the Boltzmann ratio, d(ln R)/dT, equals th/T². -/
theorem relative_sensitivity_of_boltzmann_ratio (T th Cs : ℝ) (hT : 0 < T) (hth : 0 < th) (hCs : 0 < Cs) :
    deriv (fun T ↦ log (Cs * exp ((-th) / T))) T = th / T ^ 2 := by
  have hder : HasDerivAt (fun T ↦ log (Cs * exp ((-th) / T))) _ T :=
    (((hasDerivAt_const _ (-th)).fun_div (hasDerivAt_id' _) (by positivity)).exp.const_mul Cs).log (by positivity)
  rw [hder.deriv]
  field_simp
  ring

/-- At T = th/2, the absolute sensitivity dR/dT of the Boltzmann ratio equals 4·Cs·e⁻²/th. -/
theorem absolute_sensitivity_at_half_gap_temperature (th Cs : ℝ) (hth : 0 < th) (hCs : 0 < Cs) :
    deriv (fun T ↦ Cs * exp ((-th) / T)) (th / 2) = 4 * Cs * exp (-2) / th := by
  have hder : HasDerivAt (fun T ↦ Cs * exp ((-th) / T)) _ (th / 2) :=
    ((hasDerivAt_const _ (-th)).fun_div (hasDerivAt_id' _) (by positivity)).exp.const_mul Cs
  rw [hder.deriv]
  field_simp
  ring

/-- For ln(Cs·m1/m2) ≠ 0, the first-order variance of the apparent temperature, (∂Tinv/∂m1)²·m1 + (∂Tinv/∂m2)²·m2, equals (Tinv²/th)²·(1 + R)²/(M·R), where R = m2/m1 and M = m1 + m2. -/
theorem propagated_poisson_variance_of_apparent_temperature (th Cs m1 m2 Tinv : ℝ) (hth : 0 < th) (hCs : 0 < Cs) (hm1 : 0 < m1) (hm2 : 0 < m2)
    (hne : log (Cs * m1 / m2) ≠ 0) (eTinv : Tinv = th / log (Cs * m1 / m2)) :
    (deriv (fun m1 ↦ th / log (Cs * m1 / m2)) m1) ^ 2 * m1 + (deriv (fun m2 ↦ th / log (Cs * m1 / m2)) m2) ^ 2 * m2 = (Tinv ^ 2 / th) ^ 2 * (1 + m2 / m1) ^ 2 / ((m1 + m2) * m2 / m1) := by
  subst eTinv
  have hder1 : HasDerivAt (fun m1 ↦ th / log (Cs * m1 / m2)) _ m1 :=
    (hasDerivAt_const _ th).fun_div ((((hasDerivAt_id' _).const_mul Cs).div_const m2).log (by positivity)) hne
  have hder2 : HasDerivAt (fun m2 ↦ th / log (Cs * m1 / m2)) _ m2 :=
    (hasDerivAt_const _ th).fun_div (((hasDerivAt_const _ (Cs * m1)).fun_div (hasDerivAt_id' _) (by positivity)).log (by positivity)) hne
  rw [hder1.deriv, hder2.deriv]
  field_simp
  ring

/-- The factor cosh((x − ln Cs)/2)/x² of the equilibrium temperature uncertainty has the logarithmic derivative ½·tanh((x − ln Cs)/2) − 2/x with respect to x, for x > 0. -/
theorem log_derivative_of_temperature_uncertainty_factor (Cs x : ℝ) (hCs : 0 < Cs) (hx : 0 < x) :
    deriv (fun x ↦ log (cosh ((x - log Cs) / 2) / x ^ 2)) x = tanh ((x - log Cs) / 2) / 2 - 2 / x := by
  have hder : HasDerivAt (fun x ↦ log (cosh ((x - log Cs) / 2) / x ^ 2)) _ x :=
    ((((hasDerivAt_id' _).sub_const (log Cs)).div_const 2).cosh.fun_div ((hasDerivAt_id' _).fun_pow 2) (by positivity)).log (by positivity)
  rw [hder.deriv]
  simp only [Real.sinh_eq, Real.cosh_eq, Real.tanh_eq_sinh_div_cosh]
  field_simp
  ring

end BoltzmannRatioThermometrySensitivityAndCounting
